import Mathlib

/-!
# The chirped sech pulse of the Haus master equation: limiting cases and chirp

A mode-locked laser pulse with power |A|² obeys the Haus equation T_R·∂A/∂T = [g−l+(D_g+iD)∂²/∂t²+(γ−iδ)|A|²]A, assuming slow gain saturation, parabolic gain, quadratic spectral phase, instantaneous absorber and Kerr responses, and small changes per round trip. T and t are slow and fast time, T_R the round-trip time, g and l amplitude gain and loss, and D half the round-trip group-delay dispersion.

The stationary pulse A₀(sech x)^(1+iβ)·exp(iψT/T_R), with x = t/τ, has width parameter τ and round-trip phase shift ψ. Its chirp parameter is β = 4q/(3p+√(9p²+8q²)), where p = γD_g−δD and q = −(δD_g+γD). It satisfies (l−g)τ² = D_g(1−β²)−2Dβ and ψτ² = D(1−β²)+2D_gβ. These relations are taken as given.

In the theorems, dg is the gain-filtering coefficient D_g, ga the absorber coefficient γ, de the Kerr coefficient δ, dd is −D (positive for anomalous dispersion), and b is β. Vanishing coefficients appear as 0.
-/

open Real

namespace TheChirpedSechPulseOfThe

/-- For positive D_g, γ and δ, at the chirp-free dispersion D = −δD_g/γ the quantity p = γD_g − δD equals D_g(γ² + δ²)/γ. -/
theorem p_at_chirp_free_dispersion (dg ga de : ℝ) (hdg : 0 < dg) (hga : 0 < ga) (hde : 0 < de) :
    ga * dg - de * ((-de) * dg / ga) = dg * (ga ^ 2 + de ^ 2) / ga := by
  field_simp
  ring

/-- For a pure fast absorber (D = δ = 0, with D_g and γ positive) and β given by the chirp formula, the expression D_g(1 − β²) − 2Dβ for (l − g)τ² reduces to D_g. -/
theorem gain_deficit_expression_for_pure_absorber (dg ga : ℝ) (hdg : 0 < dg) (hga : 0 < ga)
    (hne : 3 * (ga * dg - 0 * 0) + √(9 * (ga * dg - 0 * 0) ^ 2 + 8 * (-(0 * dg + ga * 0)) ^ 2) ≠ 0) :
    dg * (1 - (4 * (-(0 * dg + ga * 0)) / (3 * (ga * dg - 0 * 0) + √(9 * (ga * dg - 0 * 0) ^ 2 + 8 * (-(0 * dg + ga * 0)) ^ 2))) ^ 2) - 2 * 0 * (4 * (-(0 * dg + ga * 0)) / (3 * (ga * dg - 0 * 0) + √(9 * (ga * dg - 0 * 0) ^ 2 + 8 * (-(0 * dg + ga * 0)) ^ 2))) = dg := by
  ring

/-- In the soliton case (D_g = γ = 0, δ > 0, D = −dd < 0), with β given by the chirp formula, the expression D(1 − β²) + 2D_gβ for ψτ² reduces to D. -/
theorem phase_shift_expression_for_soliton (de dd : ℝ) (hde : 0 < de) (hdd : 0 < dd)
    (hne : 3 * (0 * 0 - de * (-dd)) + √(9 * (0 * 0 - de * (-dd)) ^ 2 + 8 * (-(de * 0 + 0 * (-dd))) ^ 2) ≠ 0) :
    (-dd) * (1 - (4 * (-(de * 0 + 0 * (-dd))) / (3 * (0 * 0 - de * (-dd)) + √(9 * (0 * 0 - de * (-dd)) ^ 2 + 8 * (-(de * 0 + 0 * (-dd))) ^ 2))) ^ 2) + 2 * 0 * (4 * (-(de * 0 + 0 * (-dd))) / (3 * (0 * 0 - de * (-dd)) + √(9 * (0 * 0 - de * (-dd)) ^ 2 + 8 * (-(de * 0 + 0 * (-dd))) ^ 2))) = -dd := by
  ring

/-- The derivative of the pulse phase β ln(sech x) with respect to the scaled time x is −β tanh x. -/
theorem derivative_of_chirp_phase (x b : ℝ) :
    deriv (fun x ↦ b * log (1 / cosh x)) x = (-b) * tanh x := by
  have hder : HasDerivAt (fun x ↦ b * log (1 / cosh x)) _ x :=
    (((hasDerivAt_const _ 1).fun_div (hasDerivAt_id' _).cosh (by positivity)).log (by positivity)).const_mul b
  rw [hder.deriv]
  simp only [Real.sinh_eq, Real.cosh_eq, Real.tanh_eq_sinh_div_cosh]
  field_simp
  ring

end TheChirpedSechPulseOfThe
